import Mathlib

/-!
# Curvature correction to the threshold voltage of a recessed channel

A recessed-channel transistor has a cylindrical semiconductor–oxide interface of radius r₀, with the gate inside and a uniformly doped p-type body outside. The depletion approximation is assumed, and the oxide is charge-free. qn is the elementary charge times the acceptor density. ep is the absolute permittivity of the semiconductor, but of the oxide in the last theorem. r is the distance from the axis, rd the depletion-edge radius, s = rd²/r₀² − 1, and w = (rd − r₀)/r₀ the depletion width divided by r₀. z is the depth below the interface, and wd the planar depletion width at the same surface potential. The threshold condition reads (wd/r₀)² = ((1 + s) ln(1 + s) − s)/2. tt is the oxide thickness, vo the voltage across the oxide, and k the curvature 1/r₀. All variables are taken positive.
-/

open Real

namespace CurvatureCorrectionToTheThresholdVoltage

/-- The cylindrical depletion potential qn/(2·ep)·(rd² ln(rd/r) − (rd² − r²)/2) has radial derivative −qn/(2·ep)·(rd² − r²)/r. -/
theorem cylindrical_depletion_potential_deriv (r rd qn ep : ℝ) (hr : 0 < r) (hrd : 0 < rd) (hqn : 0 < qn) (hep : 0 < ep) :
    deriv (fun r ↦ qn / (2 * ep) * (rd ^ 2 * log (rd / r) - (rd ^ 2 - r ^ 2) / 2)) r = (-qn) / (2 * ep) * (rd ^ 2 - r ^ 2) / r := by
  have hder : HasDerivAt (fun r ↦ qn / (2 * ep) * (rd ^ 2 * log (rd / r) - (rd ^ 2 - r ^ 2) / 2)) _ r :=
    (((((hasDerivAt_const _ rd).fun_div (hasDerivAt_id' _) (by positivity)).log (by positivity)).const_mul (rd ^ 2)).fun_sub ((((hasDerivAt_id' _).fun_pow 2).const_sub (rd ^ 2)).div_const 2)).const_mul (qn / (2 * ep))
  rw [hder.deriv]
  field_simp
  ring

/-- The right side of the threshold condition, ((1 + s) ln(1 + s) − s)/2, has derivative ln(1 + s)/2 with respect to s. -/
theorem threshold_condition_rhs_deriv (s : ℝ) (hs : 0 < s) :
    deriv (fun s ↦ ((1 + s) * log (1 + s) - s) / 2) s = log (1 + s) / 2 := by
  have hder : HasDerivAt (fun s ↦ ((1 + s) * log (1 + s) - s) / 2) _ s :=
    ((((hasDerivAt_id' _).const_add 1).fun_mul (((hasDerivAt_id' _).const_add 1).log (by positivity))).fun_sub (hasDerivAt_id' _)).div_const 2
  rw [hder.deriv]
  field_simp
  ring

/-- The depletion charge per interface area in units of qn·r₀, ((1 + w)² − 1)/2, equals the relative depletion width w times the widening factor 1 + w/2. -/
theorem depletion_charge_eq_width_mul_widening_factor (w : ℝ) (hw : 0 < w) :
    ((1 + w) ^ 2 - 1) / 2 = w * (1 + w / 2) := by
  ring

/-- For the planar depletion potential ψ₀(z) = qn·(wd − z)²/(2·ep), the field energy density (ep/2)·(dψ₀/dz)² equals qn·ψ₀. -/
theorem planar_field_energy_density_eq_qn_mul_potential (z qn ep wd : ℝ) (hz : 0 < z) (hqn : 0 < qn) (hep : 0 < ep) (hwd : 0 < wd) :
    ep / 2 * (deriv (fun z ↦ qn * (wd - z) ^ 2 / (2 * ep)) z) ^ 2 = qn * qn * (wd - z) ^ 2 / (2 * ep) := by
  have hder : HasDerivAt (fun z ↦ qn * (wd - z) ^ 2 / (2 * ep)) _ z :=
    ((((hasDerivAt_id' _).const_sub wd).fun_pow 2).const_mul qn).div_const (2 * ep)
  rw [hder.deriv]
  field_simp
  ring

/-- The first-order expression in the curvature for the oxide field energy per interface area, ep·vo²/(2·tt)·(1 − k·tt/2), has derivative ep·vo/tt·(1 − k·tt/2) with respect to the oxide voltage vo. Here ep is the oxide permittivity. -/
theorem first_order_oxide_energy_deriv_voltage (ep k tt vo : ℝ) (hep : 0 < ep) (hk : 0 < k) (htt : 0 < tt) (hvo : 0 < vo) :
    deriv (fun vo ↦ ep * vo ^ 2 / (2 * tt) * (1 - k * tt / 2)) vo = ep * vo / tt * (1 - k * tt / 2) := by
  have hder : HasDerivAt (fun vo ↦ ep * vo ^ 2 / (2 * tt) * (1 - k * tt / 2)) _ vo :=
    ((((hasDerivAt_id' _).fun_pow 2).const_mul ep).div_const (2 * tt)).mul_const (1 - k * tt / 2)
  rw [hder.deriv]
  ring

end CurvatureCorrectionToTheThresholdVoltage
